import Mathlib

/-!
# Paraxial index error and the leading Crank–Nicolson step error in beam propagation

A scalar guided mode of true effective index n travels along a waveguide whose real index profile does not vary along the guide. Paraxial beam propagation with reference index nr, integrated continuously, gives this mode the index nr + δ = (n² + nr²)/(2·nr), where δ = (n² − nr²)/(2·nr). The paraxial error is this index minus n. If the paraxial equation is instead advanced by Crank–Nicolson steps of length a, with k the vacuum wavenumber, the computed index is nr + (2/(k·a))·arctan(k·a·δ/2). To leading order in a, stepping thus changes the index by −(k·a)²·δ³/12. These expressions are taken as premises, and the theorems are algebraic identities for the two errors. The quantities n, nr, k and a are all positive.
-/

open Real

namespace ParaxialIndexErrorAndTheLeading

/-- The paraxial index (n² + nr²)/(2·nr) minus the true effective index n equals (n − nr)²/(2·nr). -/
theorem paraxial_index_error_eq_squared_offset_over_twice_reference (n nr : ℝ) (hn : 0 < n) (hnr : 0 < nr) :
    (n ^ 2 + nr ^ 2) / (2 * nr) - n = (n - nr) ^ 2 / (2 * nr) := by
  field_simp
  ring

/-- With δ = (n² − nr²)/(2·nr), the quantity (k·a)²·δ³/12, which is the negative of the leading step error of the index, equals (k·a)²·(n² − nr²)³/(96·nr³). -/
theorem negated_leading_step_error_in_terms_of_indices (k n nr a : ℝ) (hk : 0 < k) (hn : 0 < n) (hnr : 0 < nr) (ha : 0 < a) :
    (k * a) ^ 2 * ((n ^ 2 - nr ^ 2) / (2 * nr)) ^ 3 / 12 = (k * a) ^ 2 * (n ^ 2 - nr ^ 2) ^ 3 / (96 * nr ^ 3) := by
  ring

end ParaxialIndexErrorAndTheLeading
